import Mathlib

/-!
# One-loop patch flow at van Hove filling: pairing eigenvalues, nested flow and critical exponents

Electrons at van Hove filling are modelled by n equivalent saddle-point patches (square lattice: n=2, hoppings t0 and t′=−r0·t0/2). The couplings g1 (exchange), g2 (interpatch), g3 (pair transfer) and g4 (intrapatch), in units of the Hubbard repulsion U, are assumed to obey the one-loop equations

ġ1 = 2d·g1(g2−g1),
ġ2 = d(g2²+g3²),
f3 = ġ3 = −(n−2)g3²−2g3·g4+2d·g3(2g2−g1),
f4 = ġ4 = −(n−1)g3²−g4².

Dots differentiate with respect to x, which is U times the Cooper bubble. The nesting parameter d (also dn) is the interpatch particle-hole bubble's derivative with respect to the Cooper bubble. For n=2 and d=1, aa=g1 and kk=(g2−g4)/2. On a ray gi=Gi/(xc−x) diverging at xc, with n=2, G1=0 and fixed d, G2r, G3r, G4r denote G2, G3, G4; xr=2·dn·G2r; and aP, aS are the vertex exponents for pairing and (π,π) spin order.
-/

open Real

namespace OneLoopPatchFlowAtVan

/-- The square-lattice band −2t0(cos kx + cos ky) − 4t′ cos kx cos ky has the energy −2·r0·t0, that is 4t′, at the saddle point (π, 0). -/
theorem band_energy_at_saddle_point (t0 r0 : ℝ) (ht0 : 0 < t0) (hr0 : 0 < r0) :
    (-2) * t0 * (cos π + cos 0) + 2 * r0 * t0 * cos π * cos 0 = (-2) * r0 * t0 := by
  norm_num

/-- For positive couplings, the combination λ = g3 − g4, minus the pairing eigenvalue for patch amplitudes that sum to zero, flows at the rate λ² + 2d·g3(2g2 − g1). -/
theorem flow_of_zero_sum_pairing_coupling (g1 g2 g3 g4 d n f3 f4 : ℝ) (hg1 : 0 < g1) (hg2 : 0 < g2) (hg3 : 0 < g3) (hg4 : 0 < g4)
    (hd : 0 < d) (hn : 0 < n)
    (ef3 : f3 = (-(n - 2)) * g3 ^ 2 - 2 * g3 * g4 + 2 * d * g3 * (2 * g2 - g1))
    (ef4 : f4 = (-(n - 1)) * g3 ^ 2 - g4 ^ 2) :
    f3 - f4 = (g3 - g4) ^ 2 + 2 * d * g3 * (2 * g2 - g1) := by
  subst ef4 ef3
  ring

/-- For positive couplings, the eigenvalue s = g4 + (n − 1)g3 of the uniform pairing channel flows at the rate −s² + 2(n − 1)d·g3(2g2 − g1). -/
theorem flow_of_uniform_pairing_eigenvalue (g1 g2 g3 g4 d n f3 f4 : ℝ) (hg1 : 0 < g1) (hg2 : 0 < g2) (hg3 : 0 < g3) (hg4 : 0 < g4)
    (hd : 0 < d) (hn : 0 < n)
    (ef3 : f3 = (-(n - 2)) * g3 ^ 2 - 2 * g3 * g4 + 2 * d * g3 * (2 * g2 - g1))
    (ef4 : f4 = (-(n - 1)) * g3 ^ 2 - g4 ^ 2) :
    f4 + (n - 1) * f3 = (-(g4 + (n - 1) * g3) ^ 2) + 2 * (n - 1) * d * g3 * (2 * g2 - g1) := by
  subst ef4 ef3
  ring

/-- For two patches, perfect nesting (d = 1) and positive couplings, the rate of change of g2 + g4 − 2g1 equals this combination times g2 − g4 − 2g1. -/
theorem nested_flow_of_g2_add_g4_sub_two_g1_factorises (g1 g2 g3 g4 : ℝ) (hg1 : 0 < g1) (hg2 : 0 < g2) (hg3 : 0 < g3) (hg4 : 0 < g4) :
    1 * (g2 ^ 2 + g3 ^ 2) + ((-(2 - 1)) * g3 ^ 2 - g4 ^ 2) - 2 * (2 * 1 * g1 * (g2 - g1)) = (g2 + g4 - 2 * g1) * (g2 - g4 - 2 * g1) := by
  ring

/-- At d = 1 and with g2 = aa + kk, the flow rate of the exchange coupling g1 = aa reduces to 2·aa·kk. -/
theorem nested_exchange_flow_reduces (aa kk : ℝ) (haa : 0 < aa) (ekk : kk = √(aa ^ 2 + (aa ^ 6 - 6 * aa) / 5)) :
    2 * 1 * aa * (aa + kk - aa) = 2 * aa * kk := by
  subst ekk
  ring

/-- For two patches at d = 1, with g1 = aa, g2 = aa + kk, g3 = aa³ and g4 = aa − kk, the right-hand side of the g3 equation equals the rate 2·aa·kk of g1 times the derivative of aa³ with respect to aa. -/
theorem g3_eq_g1_cubed_consistent_with_nested_flow (aa kk : ℝ) (haa : 0 < aa) (ekk : kk = √(aa ^ 2 + (aa ^ 6 - 6 * aa) / 5)) :
    (-(2 - 2)) * (aa ^ 3) ^ 2 - 2 * aa ^ 3 * (aa - kk) + 2 * 1 * aa ^ 3 * (2 * (aa + kk) - aa) = 2 * aa * kk * deriv (fun aa ↦ aa ^ 3) aa := by
  subst ekk
  have hder : HasDerivAt (fun aa ↦ aa ^ 3) _ aa :=
    (hasDerivAt_id' _).fun_pow 3
  rw [hder.deriv]
  ring

/-- For positive couplings, the logarithmic flow rate f3/g3 minus λ = g3 − g4 equals −s + 2d(2g2 − g1), where s = g4 + (n − 1)g3. -/
theorem logarithmic_rate_of_g3_minus_lambda (g1 g2 g3 g4 d n f3 : ℝ) (hg1 : 0 < g1) (hg2 : 0 < g2) (hg3 : 0 < g3) (hg4 : 0 < g4)
    (hd : 0 < d) (hn : 0 < n)
    (ef3 : f3 = (-(n - 2)) * g3 ^ 2 - 2 * g3 * g4 + 2 * d * g3 * (2 * g2 - g1)) :
    f3 / g3 - (g3 - g4) = (-(g4 + (n - 1) * g3)) + 2 * d * (2 * g2 - g1) := by
  subst ef3
  field_simp
  ring

/-- For x > 0, the function s = n/(1 + nx) satisfies ṡ = −s², the flow equation of the uniform pairing eigenvalue at d = 0. -/
theorem uniform_eigenvalue_solution_without_nesting (x n : ℝ) (hx : 0 < x) (hn : 0 < n) :
    deriv (fun x ↦ n / (1 + n * x)) x = -(n / (1 + n * x)) ^ 2 := by
  have hder : HasDerivAt (fun x ↦ n / (1 + n * x)) _ x :=
    (hasDerivAt_const _ n).fun_div (((hasDerivAt_id' _).const_mul n).const_add 1) (by positivity)
  rw [hder.deriv]
  field_simp
  ring

/-- For x > 0, the derivative of ln(1/(1 + nx)) with respect to x is −n/(1 + nx), which is minus the uniform pairing eigenvalue at d = 0. -/
theorem log_derivative_eq_neg_uniform_eigenvalue_without_nesting (x n : ℝ) (hx : 0 < x) (hn : 0 < n) :
    deriv (fun x ↦ log (1 / (1 + n * x))) x = (-n) / (1 + n * x) := by
  have hder : HasDerivAt (fun x ↦ log (1 / (1 + n * x))) _ x :=
    ((hasDerivAt_const _ 1).fun_div (((hasDerivAt_id' _).const_mul n).const_add 1) (by positivity)).log (by positivity)
  rw [hder.deriv]
  field_simp
  ring

/-- For two patches and xr = dn²/(1 + √(1 − dn² + 4dn⁴)), the ray coefficients G1 = 0, G2r = xr/(2dn), G3r = √(1/4 − xr²) and G4r = xr − 1/2 satisfy the condition imposed by the g3 equation: its right-hand side, evaluated on them, equals G3r. -/
theorem ray_satisfies_pair_transfer_equation (dn xr G2r G3r G4r : ℝ) (hdn : 0 < dn) (hne : 1 + √(1 - dn ^ 2 + 4 * dn ^ 4) ≠ 0)
    (exr : xr = dn ^ 2 / (1 + √(1 - dn ^ 2 + 4 * dn ^ 4))) (eG2r : G2r = xr / (2 * dn))
    (eG3r : G3r = √(1 / 4 - xr ^ 2)) (eG4r : G4r = xr - 1 / 2) :
    (-(2 - 2)) * G3r ^ 2 - 2 * G3r * G4r + 2 * dn * G3r * (2 * G2r - 0) = G3r := by
  subst eG4r eG3r eG2r exr
  field_simp
  ring

/-- The radicand 1 − dn² + 4dn⁴ in the ray parameter xr equals (3dn² − 1)² plus 5dn²(1 − dn²). -/
theorem ray_radicand_minus_square (dn : ℝ) (hdn : 0 < dn) :
    1 - dn ^ 2 + 4 * dn ^ 4 - (3 * dn ^ 2 - 1) ^ 2 = 5 * dn ^ 2 * (1 - dn ^ 2) := by
  ring

/-- On the two-patch ray, the pairing exponent aP = G3r − G4r and the spin exponent aS = dn(G2r + G3r) have the difference aP − aS = (1 − dn)G3r + (1 − 3xr)/2. -/
theorem pairing_minus_spin_exponent_on_ray (dn xr G3r G4r aP G2r aS : ℝ) (hdn : 0 < dn) (hne : 1 + √(1 - dn ^ 2 + 4 * dn ^ 4) ≠ 0)
    (exr : xr = dn ^ 2 / (1 + √(1 - dn ^ 2 + 4 * dn ^ 4))) (eG3r : G3r = √(1 / 4 - xr ^ 2))
    (eG4r : G4r = xr - 1 / 2) (eaP : aP = G3r - G4r) (eG2r : G2r = xr / (2 * dn))
    (eaS : aS = dn * (G2r + G3r)) :
    aP - aS = (1 - dn) * G3r + (1 - 3 * xr) / 2 := by
  subst eaS eG2r eaP eG4r eG3r exr
  field_simp
  ring

end OneLoopPatchFlowAtVan
